import Mathlib

/-!
# External luminescence yield of a semiconductor film with photon recycling

A doped semiconductor film on glass is weakly excited by light. An excess electron–hole pair recombines radiatively at rate a or nonradiatively at rate b, both independent of the excess density, so it emits a photon with probability q = a/(a + b). The photon escapes with probability ps, is reabsorbed to make a new pair with probability pb, or is otherwise lost. These probabilities are taken to be the same in every generation. Summing over generations gives the external yield, the number of escaping photons per pair made by the exciting light: q·ps/(1 − q·pb). The theorems take this expression as given. In the second theorem, ds and db are increases in ps and pb at fixed q, and f0 and f1 are the yields before and after the change.
-/

open Real

namespace ExternalLuminescenceYieldOfASemiconductor

/-- For positive rates and photon probabilities and nonzero denominators, the external yield q·ps/(1 − q·pb) with emission probability q = a/(a + b) equals ps·a/(b + a·(1 − pb)). -/
theorem external_yield_in_terms_of_rates (ps pb a b : ℝ) (hps : 0 < ps) (hpb : 0 < pb) (ha : 0 < a) (hb : 0 < b)
    (hne : 1 - a / (a + b) * pb ≠ 0) (hne1 : b + a * (1 - pb) ≠ 0) :
    a / (a + b) * ps / (1 - a / (a + b) * pb) = ps * a / (b + a * (1 - pb)) := by
  grind

/-- If the escape probability rises by ds > 0 and the reabsorption probability by db > 0 at fixed q, the external yield changes by exactly f1 − f0 = q·(ds + f0·db)/(1 − q·(pb + db)). Here q, ps and pb are positive and the denominators of both yields are nonzero. -/
theorem yield_change_from_increased_escape_and_reabsorption (q ps pb ds db f0 f1 : ℝ) (hq : 0 < q) (hps : 0 < ps) (hpb : 0 < pb) (hds : 0 < ds)
    (hdb : 0 < db) (hne : 1 - q * pb ≠ 0) (hne1 : 1 - q * (pb + db) ≠ 0)
    (ef0 : f0 = q * ps / (1 - q * pb)) (ef1 : f1 = q * (ps + ds) / (1 - q * (pb + db))) :
    f1 - f0 = q * (ds + f0 * db) / (1 - q * (pb + db)) := by
  subst ef1 ef0
  field_simp
  ring

end ExternalLuminescenceYieldOfASemiconductor
